import Mathlib

/-!
# Quantum-momentum decoherence in coupled-trajectory dynamics: norm balance and two separating wavepackets

In coupled-trajectory dynamics, decoherence changes an electronic population n at rate 2(w − wb)n. For three states, na, nb, nc are the populations, k1, k2, k3 their rates w, and wb the population-weighted sum of these.

Next, a Gaussian nuclear wavepacket (mass "mass", initial density standard deviation sg) starts at rest at the origin, equally populating two uncoupled linear surfaces with forces fa, fb; dF = fa − fb. At time t the packets have centres Xa, Xb and separation sv; s1 is a fixed separation. piA, piB are ħ times their phase gradients at position x, dlt their difference, hb = ħ, tauS the spreading time.

Trajectories with lv = ½ ln(n₁/n₂), approximating the density by a Gaussian of width b, obey d(lv)/d(sv) = x/(2b²) and dx/d(sv) = ½ tanh(lv); here x is instead measured from the packets' midpoint.
-/

open Real

namespace QuantumMomentumDecoherenceInCoupledTrajectory

/-- For three states with positive populations and rates, the decoherence contributions 2(w − wb)n to the population changes add up to 2·wb·(1 − N), where N = na + nb + nc is the norm. -/
theorem decoherence_rate_of_norm_for_three_states (k1 k2 k3 na nb nc wb : ℝ) (hk1 : 0 < k1) (hk2 : 0 < k2) (hk3 : 0 < k3) (hna : 0 < na)
    (hnb : 0 < nb) (hnc : 0 < nc) (ewb : wb = na * k1 + nb * k2 + nc * k3) :
    2 * (k1 - wb) * na + 2 * (k2 - wb) * nb + 2 * (k3 - wb) * nc = 2 * wb * (1 - na - nb - nc) := by
  subst ewb
  ring

/-- For positive sg, sv and s1, the function ln((2sg + sv)/(2sg + s1)) − (sv − s1)/(2sg + sv), which appears in the lower bound on the growth of lv, has derivative with respect to the separation sv equal to ((sv − s1)/2)/(2(sg + sv/2)²). -/
theorem derivative_of_logarithmic_bound_function (sg sv s1 : ℝ) (hsg : 0 < sg) (hsv : 0 < sv) (hs1 : 0 < s1) :
    deriv (fun sv ↦ log ((2 * sg + sv) / (2 * sg + s1)) - (sv - s1) / (2 * sg + sv)) sv = (sv - s1) / 2 / (2 * (sg + sv / 2) ^ 2) := by
  have hder : HasDerivAt (fun sv ↦ log ((2 * sg + sv) / (2 * sg + s1)) - (sv - s1) / (2 * sg + sv)) _ sv :=
    ((((hasDerivAt_id' _).const_add (2 * sg)).div_const (2 * sg + s1)).log (by positivity)).fun_sub (((hasDerivAt_id' _).sub_const s1).fun_div ((hasDerivAt_id' _).const_add (2 * sg)) (by positivity))
  rw [hder.deriv]
  field_simp
  ring

/-- For positive x, lv and sg, the derivative of x² times the rate ½ tanh(lv) equals the derivative of 2sg² ln cosh(lv) times the rate x/(2sg²). These are the chain-rule rates of the two quantities with respect to the separation along a trajectory with b = sg. -/
theorem position_squared_and_log_cosh_have_equal_rates (x sg lv : ℝ) (hx : 0 < x) (hsg : 0 < sg) (hlv : 0 < lv) :
    deriv (fun x ↦ x ^ 2) x * tanh lv / 2 = deriv (fun lv ↦ 2 * sg ^ 2 * log (cosh lv)) lv * x / (2 * sg ^ 2) := by
  have hder1 : HasDerivAt (fun x ↦ x ^ 2) _ x :=
    (hasDerivAt_id' _).fun_pow 2
  have hder2 : HasDerivAt (fun lv ↦ 2 * sg ^ 2 * log (cosh lv)) _ lv :=
    ((hasDerivAt_id' _).cosh.log (by positivity)).const_mul (2 * sg ^ 2)
  rw [hder1.deriv, hder2.deriv]
  simp only [Real.sinh_eq, Real.cosh_eq, Real.tanh_eq_sinh_div_cosh]
  field_simp
  ring

/-- For positive position, time and parameters (including fb and dF), and with tauS = 2·mass·sg²/hb, the given expressions for ħ times the phase gradients of the two wavepackets differ by dlt = dF·t·[1 − t²/(2(tauS² + t²))], which does not depend on the position x. -/
theorem phase_gradient_difference_is_independent_of_position (x t mass hb sg fb dF tauS dlt fa Xa piA Xb piB : ℝ) (hx : 0 < x) (ht : 0 < t)
    (hmass : 0 < mass) (hhb : 0 < hb) (hsg : 0 < sg) (hfb : 0 < fb) (hdF : 0 < dF)
    (etauS : tauS = 2 * mass * sg ^ 2 / hb)
    (edlt : dlt = dF * t * (1 - t ^ 2 / (2 * (tauS ^ 2 + t ^ 2)))) (efa : fa = fb + dF)
    (eXa : Xa = fa * t ^ 2 / (2 * mass))
    (epiA : piA = fa * t + mass * (x - Xa) * t / (tauS ^ 2 + t ^ 2))
    (eXb : Xb = fb * t ^ 2 / (2 * mass))
    (epiB : piB = fb * t + mass * (x - Xb) * t / (tauS ^ 2 + t ^ 2)) :
    piA - piB = dlt := by
  subst epiB eXb epiA eXa efa edlt etauS
  field_simp
  ring

end QuantumMomentumDecoherenceInCoupledTrajectory
